import Mathlib

/-!
# Image of an attenuated phase-shifting mask: zero order, edge intensity and bias

A thin mask of pitch p has spaces of amplitude transmission 1 and lines of amplitude transmission −t, so t² is their intensity transmission. The space width is d·p, with d = 1/2 + b and b the bias as a fraction of the pitch. Position x from the centre of a space is written u = 2πx/p; the nominal edge is at u = π/2.

The mask is lit on axis and imaged in focus by an aberration-free lens collecting only the orders 0 and ±1. The scalar field is a₀ + 2a₁ cos u, and its square is the intensity I. For b = 0, a₀ = (1 − t)/2 and a₁ = (1 + t)/π.

The normalised image log-slope at the nominal edge, N = −π ∂(ln I)/∂u, is taken as 8G cos(πb)/(1 + 2Gb), where G = (1 + t)/(1 − t).
-/

open Real

namespace ImageOfAnAttenuatedPhaseShifting

/-- The mean amplitude over the half period 0 ≤ u ≤ π, with 1 on a length πd and −t on the remaining length π − πd, simplifies to a₀ = (1 + t)d − t. -/
theorem zero_order_amplitude_from_mean_transmission (t d : ℝ) (ht : 0 < t) (hd : 0 < d) :
    (π * d - t * (π - π * d)) / π = (1 + t) * d - t := by
  field_simp
  ring

/-- For equal lines and spaces, the three-beam intensity at the nominal edge u = π/2 is (1 − t)²/4. -/
theorem edge_intensity_for_equal_lines_and_spaces (t : ℝ) (ht : 0 < t) :
    ((1 - t) / 2 + 2 * (1 + t) / π * cos (π / 2)) ^ 2 = (1 - t) ^ 2 / 4 := by
  simp
  ring

/-- With t set to 1, the three-beam intensity for equal lines and spaces is (16/π²) cos²u. -/
theorem three_beam_intensity_at_full_line_transmission (u : ℝ) :
    ((1 - 1) / 2 + 2 * (1 + 1) / π * cos u) ^ 2 = 16 * (cos u) ^ 2 / π ^ 2 := by
  ring

/-- For G > 0, the factor cos(πb)/(1 + 2Gb), which is the log-slope N relative to its unbiased value 8G, has the derivative −2G with respect to the bias b at b = 0. -/
theorem relative_bias_sensitivity_of_log_slope (G : ℝ) (hG : 0 < G) (hne : 1 + 2 * G * 0 ≠ 0) :
    deriv (fun b ↦ cos (π * b) / (1 + 2 * G * b)) 0 = (-2) * G := by
  have hder : HasDerivAt (fun b ↦ cos (π * b) / (1 + 2 * G * b)) _ 0 :=
    ((hasDerivAt_id' _).const_mul π).cos.fun_div (((hasDerivAt_id' _).const_mul (2 * G)).const_add 1) (by positivity)
  rw [hder.deriv]
  norm_num

end ImageOfAnAttenuatedPhaseShifting
